import Mathlib

/-!
# Thermoelectric transport: linear laws, entropy production and the drift term

A homogeneous, isotropic conductor without magnetic field carries a current along a temperature gradient. Jx is the charge current density, Tt the temperature, G its gradient, and Ef the gradient of the electrochemical potential per electron, divided by the elementary charge. L11, L12 and L22 are the coefficients of the linear laws for charge and heat flux, with forces Ef/Tt and −G/Tt². Onsager symmetry is a premise: L12 is both cross coefficients. rhoa is the resistivity, Sa the thermopower, kapa the thermal conductivity at zero current.

In the kinetic part, electrons have the local Fermi distribution at position x and band energy y. The chemical potential is m + s·x and the thermal energy k_B·T is 1 + g·x, with energies in units of k_B·T at x = 0. r is the electrostatic force on an electron along x.
-/

open Real

namespace ThermoelectricTransportLinearLawsEntropyProduction

/-- If the field is the sum of the resistive part rhoa·Jx and the thermoelectric part Sa·G, the linear law for the charge flux gives the current density Jx. -/
theorem charge_current_from_resistivity_and_thermopower (L11 L12 Tt Jx G Sa rhoa Ef : ℝ) (hL11 : 0 < L11) (hL12 : 0 < L12) (hTt : 0 < Tt)
    (hJx : 0 < Jx) (hG : 0 < G) (eSa : Sa = L12 / (Tt * L11)) (erhoa : rhoa = Tt / L11)
    (eEf : Ef = rhoa * Jx + Sa * G) :
    L11 * Ef / Tt - L12 * G / Tt ^ 2 = Jx := by
  subst eEf erhoa eSa
  field_simp
  ring

/-- With equal cross coefficients, the linear law for the heat flux gives a Peltier part, temperature times thermopower times current density, minus the conduction term kapa·G. The Peltier coefficient is thus Tt·Sa. -/
theorem heat_flux_eq_peltier_minus_conduction (L11 L12 L22 Tt Jx G Sa rhoa Ef kapa : ℝ) (hL11 : 0 < L11) (hL12 : 0 < L12)
    (hL22 : 0 < L22) (hTt : 0 < Tt) (hJx : 0 < Jx) (hG : 0 < G) (eSa : Sa = L12 / (Tt * L11))
    (erhoa : rhoa = Tt / L11) (eEf : Ef = rhoa * Jx + Sa * G)
    (ekapa : kapa = (L22 - L12 ^ 2 / L11) / Tt ^ 2) :
    L12 * Ef / Tt - L22 * G / Tt ^ 2 = Tt * Sa * Jx - kapa * G := by
  subst ekapa eEf erhoa eSa
  ring

/-- The entropy production, written as the sum of fluxes times forces, equals a Joule term plus a heat conduction term. The thermoelectric contributions cancel. -/
theorem entropy_production_eq_joule_add_conduction (L11 L12 L22 Tt Jx G Sa rhoa Ef kapa : ℝ) (hL11 : 0 < L11) (hL12 : 0 < L12)
    (hL22 : 0 < L22) (hTt : 0 < Tt) (hJx : 0 < Jx) (hG : 0 < G) (eSa : Sa = L12 / (Tt * L11))
    (erhoa : rhoa = Tt / L11) (eEf : Ef = rhoa * Jx + Sa * G)
    (ekapa : kapa = (L22 - L12 ^ 2 / L11) / Tt ^ 2) :
    Jx * Ef / Tt - (Tt * Sa * Jx - kapa * G) * G / Tt ^ 2 = rhoa * Jx ^ 2 / Tt + kapa * G ^ 2 / Tt ^ 2 := by
  subst ekapa eEf erhoa eSa
  field_simp
  ring

/-- For the local Fermi distribution, the position derivative plus the electrostatic force times the energy derivative equals the negative energy derivative times a sum of two terms. These are the gradient of the electrochemical potential, s − r, and the energy relative to the chemical potential times the relative temperature gradient. -/
theorem fermi_drift_term_eq_electrochemical_add_thermal_force (x y s r g m : ℝ) (hx : 0 < x) (hy : 0 < y) (hs : 0 < s) (hr : 0 < r) (hg : 0 < g)
    (hm : 0 < m) :
    deriv (fun x ↦ 1 / (exp ((y - m - s * x) / (1 + g * x)) + 1)) x + r * deriv (fun y ↦ 1 / (exp ((y - m - s * x) / (1 + g * x)) + 1)) y = (-deriv (fun y ↦ 1 / (exp ((y - m - s * x) / (1 + g * x)) + 1)) y) * (s - r + (y - m - s * x) * g / (1 + g * x)) := by
  have hder1 : HasDerivAt (fun x ↦ 1 / (exp ((y - m - s * x) / (1 + g * x)) + 1)) _ x :=
    (hasDerivAt_const _ 1).fun_div (((((hasDerivAt_id' _).const_mul s).const_sub (y - m)).fun_div (((hasDerivAt_id' _).const_mul g).const_add 1) (by positivity)).exp.add_const 1) (by positivity)
  have hder2 : HasDerivAt (fun y ↦ 1 / (exp ((y - m - s * x) / (1 + g * x)) + 1)) _ y :=
    (hasDerivAt_const _ 1).fun_div (((((hasDerivAt_id' _).sub_const m).sub_const (s * x)).div_const (1 + g * x)).exp.add_const 1) (by positivity)
  rw [hder1.deriv, hder2.deriv]
  field_simp
  ring

end ThermoelectricTransportLinearLawsEntropyProduction
